import Mathlib

/-!
# Vacancy pile-up at the blocking end of a bamboo aluminium line

A semi-infinite bamboo Al line occupies x ≥ 0. The electron wind drives vacancies at drift speed v toward the end x = 0, which passes none. Vacancies diffuse with constant diffusivity, and uniform sinks remove the excess of their site fraction c over the equilibrium value c₀ with a fixed lifetime. The steady excess is proportional to exp(−x/ℓ), with decay length ℓ. Starting from c = c₀, the stored excess N = ∫(c − c₀) dx is fed by the incoming flux v·c₀ and drained by the sinks.

In the first theorem, x is the distance from the blocking end, d the vacancy diffusivity, and the ratio a/b the decay constant 1/ℓ. In the second, t is time, u the drift speed v, a the equilibrium fraction c₀, and tau the vacancy lifetime. All variables are positive.
-/

open Real

namespace VacancyPileUpAtTheBlocking

/-- For an excess vacancy profile exp(−a·x/b) of unit amplitude, the diffusive flux, −d times the derivative with respect to x, equals d·a/b times the profile. -/
theorem diffusive_flux_of_exponential_profile (x d a b : ℝ) (hx : 0 < x) (hd : 0 < d) (ha : 0 < a) (hb : 0 < b) :
    (-d) * deriv (fun x ↦ exp ((-a) * x / b)) x = d * a / b * exp ((-a) * x / b) := by
  have hder : HasDerivAt (fun x ↦ exp ((-a) * x / b)) _ x :=
    (((hasDerivAt_id' _).const_mul (-a)).div_const b).exp
  rw [hder.deriv]
  ring

/-- The stored excess N(t) = u·a·tau·(1 − exp(−t/tau)) satisfies dN/dt = u·a − N/tau: its rate of change is the incoming drift flux minus the loss to the sinks. -/
theorem stored_excess_satisfies_vacancy_balance (t u tau a : ℝ) (ht : 0 < t) (hu : 0 < u) (htau : 0 < tau) (ha : 0 < a) :
    deriv (fun t ↦ u * a * tau * (1 - exp ((-t) / tau))) t = u * a - u * a * tau * (1 - exp ((-t) / tau)) / tau := by
  have hder : HasDerivAt (fun t ↦ u * a * tau * (1 - exp ((-t) / tau))) _ t :=
    (((hasDerivAt_id' _).fun_neg.div_const tau).exp.const_sub 1).const_mul (u * a * tau)
  rw [hder.deriv]
  field_simp
  ring

end VacancyPileUpAtTheBlocking
